import Mathlib

/-!
# Salt passage in reverse osmosis when the water carries salt

Salt crosses a uniform reverse-osmosis membrane of thickness L by diffusion and with the water flux J. The steady salt flux is taken as −BL·dc/dx + εJc = J·cₚ, with constant salt permeability B and constant coupling ε = 1 − σ (σ is the reflection coefficient). Here c(x) is the concentration of a solution in equilibrium with the membrane at depth x, equal to cₘ at the feed face and cₚ at the permeate face.

In the theorems, u = J/B, ep = ε, y = x/L, w = c/cₘ at depth y, and Sx is the salt passage cₚ/cₘ. The closed forms Sx = ep/(1 − (1 − ep)·exp(−ep·u)) and w = Sx/ep + (1 − Sx/ep)·exp(ep·u·y) are taken as given. The theorems assume u > 0, ep > 0 and a nonzero denominator in Sx.
-/

open Real

namespace SaltPassageInReverseOsmosisWhen

/-- At any y > 0, the closed-form concentration profile satisfies −dw/dy + ep·u·w = u·Sx: in dimensionless form, the diffusive salt flux plus the salt flux carried by the water equals the salt flux into the permeate. -/
theorem concentration_profile_satisfies_salt_flux_equation (u ep y Sx w : ℝ) (hu : 0 < u) (hep : 0 < ep) (hy : 0 < y)
    (hne : 1 - (1 - ep) * exp ((-ep) * u) ≠ 0)
    (eSx : Sx = ep / (1 - (1 - ep) * exp ((-ep) * u)))
    (ew : w = Sx / ep + (1 - Sx / ep) * exp (ep * u * y)) :
    (-deriv (fun y ↦ ep / (1 - (1 - ep) * exp ((-ep) * u)) / ep + (1 - ep / (1 - (1 - ep) * exp ((-ep) * u)) / ep) * exp (ep * u * y)) y) + ep * u * w = u * Sx := by
  subst ew eSx
  have hder : HasDerivAt (fun y ↦ ep / (1 - (1 - ep) * exp ((-ep) * u)) / ep + (1 - ep / (1 - (1 - ep) * exp ((-ep) * u)) / ep) * exp (ep * u * y)) _ y :=
    (((hasDerivAt_id' _).const_mul (ep * u)).exp.const_mul (1 - ep / (1 - (1 - ep) * exp ((-ep) * u)) / ep)).const_add (ep / (1 - (1 - ep) * exp ((-ep) * u)) / ep)
  rw [hder.deriv]
  field_simp
  ring

/-- At the feed face y = 0, the closed-form profile c/cₘ equals 1. -/
theorem concentration_profile_equals_feed_value_at_feed_face (u ep : ℝ) (hu : 0 < u) (hep : 0 < ep) (hne : 1 - (1 - ep) * exp ((-ep) * u) ≠ 0) :
    ep / (1 - (1 - ep) * exp ((-ep) * u)) / ep + (1 - ep / (1 - (1 - ep) * exp ((-ep) * u)) / ep) * exp (ep * u * 0) = 1 := by
  norm_num

/-- At fixed coupling ep, the derivative of the closed-form salt passage with respect to u = J/B is −ep²·(1 − ep)·exp(−ep·u)/(1 − (1 − ep)·exp(−ep·u))². -/
theorem derivative_of_salt_passage_with_respect_to_scaled_water_flux (u ep : ℝ) (hu : 0 < u) (hep : 0 < ep) (hne : 1 - (1 - ep) * exp ((-ep) * u) ≠ 0)
    (hne1 : (1 - (1 - ep) * exp ((-ep) * u)) ^ 2 ≠ 0) :
    deriv (fun u ↦ ep / (1 - (1 - ep) * exp ((-ep) * u))) u = (-ep ^ 2) * (1 - ep) * exp ((-ep) * u) / (1 - (1 - ep) * exp ((-ep) * u)) ^ 2 := by
  have hder : HasDerivAt (fun u ↦ ep / (1 - (1 - ep) * exp ((-ep) * u))) _ u :=
    (hasDerivAt_const _ ep).fun_div ((((hasDerivAt_id' _).const_mul (-ep)).exp.const_mul (1 - ep)).const_sub 1) hne
  rw [hder.deriv]
  ring

end SaltPassageInReverseOsmosisWhen
